import Mathlib

/-!
# Neutron kinematics and the Maxwellian flux in wavelength and arrival time

Free nonrelativistic neutrons of mass Ms and wavelength lam have speed v = Hs/(Ms·lam), where Hs is the Planck constant. They leave a moderator in which they form a classical gas at temperature T, and fly without loss to a small detector at distance L. The symbols vT, lT and tT are the speed, wavelength and flight time of a neutron of energy kT, with k the Boltzmann constant, so that v = vT·lT/lam. The beam's speed spectrum, divided by the total flux, is taken to be the flux-weighted Maxwellian 2v³/vT⁴·exp(−v²/vT²). In a pulse all neutrons start at time zero; tt is the arrival time, and a neutron arriving then has wavelength lT·tt/tT. Spectra are densities in their own variable and transform with the absolute derivative of the old variable with respect to the new. All variables are positive.
-/

open Real

namespace NeutronKinematicsAndTheMaxwellianFlux

/-- The kinetic energy Ms·v²/2 of a neutron with the de Broglie speed v = Hs/(Ms·lam) equals Hs²/(2·Ms·lam²). -/
theorem kinetic_energy_in_terms_of_wavelength (lam Hs Ms : ℝ) (hlam : 0 < lam) (hHs : 0 < Hs) (hMs : 0 < Ms) :
    Ms * (Hs / (Ms * lam)) ^ 2 / 2 = Hs ^ 2 / (2 * Ms * lam ^ 2) := by
  field_simp

/-- The normalised speed spectrum at v = vT·lT/lam, multiplied by −dv/dlam, equals the normalised wavelength spectrum 2·lT⁴/lam⁵·exp(−lT²/lam²). -/
theorem wavelength_spectrum_from_speed_spectrum (vT lam lT : ℝ) (hvT : 0 < vT) (hlam : 0 < lam) (hlT : 0 < lT) :
    (-(2 * (vT * lT / lam) ^ 3 / vT ^ 4 * exp ((-(vT * lT / lam) ^ 2) / vT ^ 2))) * deriv (fun lam ↦ vT * lT / lam) lam = 2 * lT ^ 4 / lam ^ 5 * exp ((-lT ^ 2) / lam ^ 2) := by
  have hder : HasDerivAt (fun lam ↦ vT * lT / lam) _ lam :=
    (hasDerivAt_const _ (vT * lT)).fun_div (hasDerivAt_id' _) (by positivity)
  rw [hder.deriv]
  field_simp
  ring

/-- The normalised wavelength spectrum at the wavelength lT·tt/tT, multiplied by the derivative of this wavelength with respect to tt, equals 2·tT⁴/tt⁵·exp(−tT²/tt²), the arrival rate per neutron of the pulse. -/
theorem arrival_rate_from_wavelength_spectrum (lT tt tT : ℝ) (hlT : 0 < lT) (htt : 0 < tt) (htT : 0 < tT) :
    2 * lT ^ 4 / (lT * tt / tT) ^ 5 * exp ((-lT ^ 2) / (lT * tt / tT) ^ 2) * deriv (fun tt ↦ lT * tt / tT) tt = 2 * tT ^ 4 / tt ^ 5 * exp ((-tT ^ 2) / tt ^ 2) := by
  have hder : HasDerivAt (fun tt ↦ lT * tt / tT) _ tt :=
    ((hasDerivAt_id' _).const_mul lT).div_const tT
  rw [hder.deriv]
  field_simp

/-- The expression (1 + tT²/tt²)·exp(−tT²/tt²) for the fraction of neutrons that have arrived by time tt has, as its derivative with respect to tt, the arrival rate per neutron 2·tT⁴/tt⁵·exp(−tT²/tt²). -/
theorem deriv_arrived_fraction_eq_arrival_rate (tt tT : ℝ) (htt : 0 < tt) (htT : 0 < tT) :
    deriv (fun tt ↦ (1 + tT ^ 2 / tt ^ 2) * exp ((-tT ^ 2) / tt ^ 2)) tt = 2 * tT ^ 4 / tt ^ 5 * exp ((-tT ^ 2) / tt ^ 2) := by
  have hder : HasDerivAt (fun tt ↦ (1 + tT ^ 2 / tt ^ 2) * exp ((-tT ^ 2) / tt ^ 2)) _ tt :=
    (((hasDerivAt_const _ (tT ^ 2)).fun_div ((hasDerivAt_id' _).fun_pow 2) (by positivity)).const_add 1).fun_mul ((hasDerivAt_const _ (-tT ^ 2)).fun_div ((hasDerivAt_id' _).fun_pow 2) (by positivity)).exp
  rw [hder.deriv]
  field_simp
  ring

end NeutronKinematicsAndTheMaxwellianFlux
